import Mathlib

/-!
# Slip flow in the gap and holes of a perforated plate

A perforated plate of thickness th moves toward a substrate across a gas gap of height d. The gas is Newtonian and incompressible, with viscosity eta and negligible inertia. It obeys the Navier slip condition: its tangential velocity relative to a wall equals the slip length sl times the derivative of that velocity along the normal pointing into the gas.

In the gap, lubrication flow has a radial velocity proportional to z(d − z) + sl·d, where z is the height above the substrate. In a circular hole of radius a, fully developed Poiseuille flow is driven by the pressure pa beneath the hole, measured from the ambient pressure above the plate. Its axial velocity relative to the plate is pa(a² − y² + 2·sl·a)/(4·eta·th), where y is the distance from the hole's axis. Derivatives are taken with respect to z in the gap and y in the hole.
-/

open Real

namespace SlipFlowInTheGapAnd

/-- The gap profile z(d − z) + sl·d satisfies the Navier slip condition at the substrate: its value at z = 0 equals sl times its z-derivative there. -/
theorem gap_profile_navier_slip_at_substrate (d sl : ℝ) (hd : 0 < d) (hsl : 0 < sl) :
    0 * (d - 0) + sl * d = sl * deriv (fun z ↦ z * (d - z) + sl * d) 0 := by
  have hder : HasDerivAt (fun z ↦ z * (d - z) + sl * d) _ 0 :=
    ((hasDerivAt_id' _).fun_mul ((hasDerivAt_id' _).const_sub d)).add_const (sl * d)
  rw [hder.deriv]
  ring

/-- The gap profile z(d − z) + sl·d satisfies the Navier slip condition at the underside of the plate: its value at z = d equals −sl times its z-derivative there. -/
theorem gap_profile_navier_slip_at_plate (d sl : ℝ) (hd : 0 < d) (hsl : 0 < sl) :
    d * (d - d) + sl * d = (-sl) * deriv (fun z ↦ z * (d - z) + sl * d) d := by
  have hder : HasDerivAt (fun z ↦ z * (d - z) + sl * d) _ d :=
    ((hasDerivAt_id' _).fun_mul ((hasDerivAt_id' _).const_sub d)).add_const (sl * d)
  rw [hder.deriv]
  ring

/-- The hole profile a² − y² + 2·sl·a satisfies the Navier slip condition at the wall of the hole: its value at y = a equals −sl times its y-derivative there. -/
theorem hole_profile_navier_slip_at_wall (a sl : ℝ) (ha : 0 < a) (hsl : 0 < sl) :
    a ^ 2 - a ^ 2 + 2 * sl * a = (-sl) * deriv (fun y ↦ a ^ 2 - y ^ 2 + 2 * sl * a) a := by
  have hder : HasDerivAt (fun y ↦ a ^ 2 - y ^ 2 + 2 * sl * a) _ a :=
    (((hasDerivAt_id' _).fun_pow 2).const_sub (a ^ 2)).add_const (2 * sl * a)
  rw [hder.deriv]
  ring

/-- For Poiseuille flow with slip, the wall stress (−eta times the y-derivative of the axial velocity at y = a) multiplied by the wall area 2π·a·th equals π·a²·pa, whatever the slip length. -/
theorem hole_wall_shear_force_eq_pressure_force (a eta th sl pa : ℝ) (ha : 0 < a) (heta : 0 < eta) (hth : 0 < th) (hsl : 0 < sl)
    (hpa : 0 < pa) :
    (-2) * π * a * th * eta * deriv (fun y ↦ pa * (a ^ 2 - y ^ 2 + 2 * sl * a) / (4 * eta * th)) a = π * a ^ 2 * pa := by
  have hder : HasDerivAt (fun y ↦ pa * (a ^ 2 - y ^ 2 + 2 * sl * a) / (4 * eta * th)) _ a :=
    (((((hasDerivAt_id' _).fun_pow 2).const_sub (a ^ 2)).add_const (2 * sl * a)).const_mul pa).div_const (4 * eta * th)
  rw [hder.deriv]
  field_simp
  ring

end SlipFlowInTheGapAnd
